import Mathlib

/-!
# Double counting and Fermi-sheet spin splitting in the DFT+U Stoner criterion

A nonmagnetic metal has one correlated shell per cell, treated in DFT+U. Opposite spins in the shell repel with energy U, equal spins in different orbitals with U−J. In the first theorem, Us and Js are U and J; p1, q1 are the shell occupations N↑, N↓.

The other theorems assume three orbitals and three Fermi-surface sheets, each carrying one orbital with weight w. Sheet i has per-spin density of states νᵢ and is split rigidly with moment Mᵢ (in Bohr magnetons). Put u=(U−J)w² and Sᵢ=νᵢ/(1−uνᵢ). In the second theorem, p1, p2, p3 are the Mᵢ and d1, d2, d3 are the Sᵢ. In the third, d1, d2, d3 are the νᵢ, us is u, and aa is the double-counting parameter a (1 for around mean field).
-/

open Real

namespace DoubleCountingAndFermiSheetSpin

/-- For positive U, J, N↑ and N↓, the mean-field shell energy in the fully localised limit, U·N↑N↓ + ((U−J)/2)·Σσ(Nσ² − Nσ), equals (U/2)·N(N−1) − (J/2)·Σσ Nσ(Nσ−1), where N = N↑ + N↓. -/
theorem fully_localised_double_counting_in_terms_of_total_occupation (p1 q1 Us Js : ℝ) (hp1 : 0 < p1) (hq1 : 0 < q1) (hUs : 0 < Us) (hJs : 0 < Js) :
    Us * p1 * q1 + (Us - Js) / 2 * (p1 ^ 2 - p1 + q1 ^ 2 - q1) = Us * (p1 + q1) * (p1 + q1 - 1) / 2 - Js / 2 * (p1 * (p1 - 1) + q1 * (q1 - 1)) := by
  ring

/-- For three sheets with positive Mᵢ and Sᵢ, the sum ΣMᵢ²/Sᵢ that enters the splitting energy equals M²/S + Σ(Mᵢ − SᵢM/S)²/Sᵢ, where M = ΣMᵢ and S = ΣSᵢ. -/
theorem three_sheet_moment_energy_completed_square (p1 p2 p3 d1 d2 d3 : ℝ) (hp1 : 0 < p1) (hp2 : 0 < p2) (hp3 : 0 < p3) (hd1 : 0 < d1)
    (hd2 : 0 < d2) (hd3 : 0 < d3) :
    p1 ^ 2 / d1 + p2 ^ 2 / d2 + p3 ^ 2 / d3 = (p1 + p2 + p3) ^ 2 / (d1 + d2 + d3) + (p1 - d1 * (p1 + p2 + p3) / (d1 + d2 + d3)) ^ 2 / d1 + (p2 - d2 * (p1 + p2 + p3) / (d1 + d2 + d3)) ^ 2 / d2 + (p3 - d3 * (p1 + p2 + p3) / (d1 + d2 + d3)) ^ 2 / d3 := by
  field_simp
  ring

/-- For three sheets with fixed positive νᵢ and a > 0, the relaxed correction to the Stoner parameter, 1/Σνᵢ − 1/ΣSᵢ − au/3, has derivative [Σνᵢ² − a(Σνᵢ)²/3]/(Σνᵢ)² with respect to u at u = 0. -/
theorem relaxed_stoner_correction_slope_at_zero_u (aa d1 d2 d3 : ℝ) (haa : 0 < aa) (hd1 : 0 < d1) (hd2 : 0 < d2) (hd3 : 0 < d3)
    (hne : d1 / (1 - 0 * d1) + d2 / (1 - 0 * d2) + d3 / (1 - 0 * d3) ≠ 0)
    (hne1 : 1 - 0 * d1 ≠ 0) (hne2 : 1 - 0 * d2 ≠ 0) (hne3 : 1 - 0 * d3 ≠ 0) :
    deriv (fun us ↦ 1 / (d1 + d2 + d3) - 1 / (d1 / (1 - us * d1) + d2 / (1 - us * d2) + d3 / (1 - us * d3)) - aa * us / 3) 0 = (d1 ^ 2 + d2 ^ 2 + d3 ^ 2 - aa * (d1 + d2 + d3) ^ 2 / 3) / (d1 + d2 + d3) ^ 2 := by
  have hder : HasDerivAt (fun us ↦ 1 / (d1 + d2 + d3) - 1 / (d1 / (1 - us * d1) + d2 / (1 - us * d2) + d3 / (1 - us * d3)) - aa * us / 3) _ 0 :=
    (((hasDerivAt_const _ 1).fun_div ((((hasDerivAt_const _ d1).fun_div (((hasDerivAt_id' _).mul_const d1).const_sub 1) (by positivity)).fun_add ((hasDerivAt_const _ d2).fun_div (((hasDerivAt_id' _).mul_const d2).const_sub 1) (by positivity))).fun_add ((hasDerivAt_const _ d3).fun_div (((hasDerivAt_id' _).mul_const d3).const_sub 1) (by positivity))) (by positivity)).const_sub (1 / (d1 + d2 + d3))).fun_sub (((hasDerivAt_id' _).const_mul aa).div_const 3)
  rw [hder.deriv]
  grind

end DoubleCountingAndFermiSheetSpin
